import Mathlib

/-!
# Wall-film closure in a tapered trench with growth that slows with depth

A long, symmetric trench with straight walls and a flat floor is being filled with oxide. Wd is its mouth width, Hd its depth, and z the depth below the mouth. Each wall leans at an angle α from the vertical, with m = tan α, so the empty trench has width Wd − 2zm.

The model assumes that each wall film advances horizontally at the time-independent rate g(1 − (1 − sc)z/Hd). Here g is the rate at the mouth and sc is the ratio of the rate at depth Hd to that at the mouth. Ignoring the film growing on the floor, the two wall films meet at depth z at the time (Wd − 2zm)/[2g(1 − (1 − sc)z/Hd)], and the mouth closes at the time Wd/(2g). All six symbols are taken to be positive.
-/

open Real

namespace WallFilmClosureInATapered

/-- Where the growth rate is nonzero, the derivative of the wall films' meeting time with respect to depth z is [(1 − sc)Wd/Hd − 2m] / [2g(1 − (1 − sc)z/Hd)²]. -/
theorem meeting_time_derivative_with_depth (Wd Hd sc z g m : ℝ) (hWd : 0 < Wd) (hHd : 0 < Hd) (hsc : 0 < sc) (hz : 0 < z)
    (hg : 0 < g) (hm : 0 < m) (hne : 2 * g * (1 - (1 - sc) * z / Hd) ≠ 0)
    (hne1 : 2 * g * (1 - (1 - sc) * z / Hd) ^ 2 ≠ 0) :
    deriv (fun z ↦ (Wd - 2 * z * m) / (2 * g * (1 - (1 - sc) * z / Hd))) z = ((1 - sc) * Wd / Hd - 2 * m) / (2 * g * (1 - (1 - sc) * z / Hd) ^ 2) := by
  have hder : HasDerivAt (fun z ↦ (Wd - 2 * z * m) / (2 * g * (1 - (1 - sc) * z / Hd))) _ z :=
    ((((hasDerivAt_id' _).const_mul 2).mul_const m).const_sub Wd).fun_div (((((hasDerivAt_id' _).const_mul (1 - sc)).div_const Hd).const_sub 1).const_mul (2 * g)) hne
  rw [hder.deriv]
  field_simp
  ring

/-- If the tangent of the wall angle is (1 − sc)Wd/(2Hd), the wall films' meeting time at any depth z with nonzero growth rate equals the mouth closure time Wd/(2g). -/
theorem meeting_time_equals_mouth_closure_time_at_critical_angle (Wd Hd sc z g : ℝ) (hWd : 0 < Wd) (hHd : 0 < Hd) (hsc : 0 < sc) (hz : 0 < z) (hg : 0 < g)
    (hne : 2 * g * (1 - (1 - sc) * z / Hd) ≠ 0) :
    (Wd - 2 * z * ((1 - sc) * Wd / (2 * Hd))) / (2 * g * (1 - (1 - sc) * z / Hd)) = Wd / (2 * g) := by
  grind

/-- The trench width at depth z minus the thickness of both wall films, grown for the mouth closure time Wd/(2g), equals 2z[(1 − sc)Wd/(2Hd) − m]. -/
theorem gap_at_mouth_closure_proportional_to_depth (Wd Hd sc z g m : ℝ) (hWd : 0 < Wd) (hHd : 0 < Hd) (hsc : 0 < sc) (hz : 0 < z)
    (hg : 0 < g) (hm : 0 < m) :
    Wd - 2 * z * m - 2 * g * (1 - (1 - sc) * z / Hd) * Wd / (2 * g) = 2 * z * ((1 - sc) * Wd / (2 * Hd) - m) := by
  field_simp
  ring

end WallFilmClosureInATapered
